import Mathlib

/-!
# Optical spin polarisation of a triplet colour centre when one rate changes

A model colour centre (the axial divacancy in 4H-SiC) has triplet ground and excited states, with spin projection m, and a singlet. The ground populations na (m=0) and nb (m=±1 together) are pumped at rate w, conserving m. Excited states decay radiatively at rate r, conserving m, or cross to the singlet at rates x0 (m=0) and x1 (m=±1). A fraction bb of singlet decays goes to m=0, the rest to m=±1. Excited and singlet populations are taken as stationary (steady state or weak pumping). Spin relaxation acts in the ground state alone, with g = 1/T₁ and ea = g/w. The polarisation is y = (na−nb/2)/(na+nb). Per excitation, pa = (1−bb)·x0/(r+x0) is the probability of leaving m=0, and pb = bb·x1/(r+x1) that of entering it from m=±1. The values after a parameter change are pa2, pb2 and ea2. All variables are assumed positive.
-/

open Real

namespace OpticalSpinPolarisationOfATriplet

/-- With stationary excited and singlet populations, pumping, radiative decay and return from the singlet add up to a net flow −w·pa·na + w·pb·nb into the m=0 ground sublevel. -/
theorem net_optical_flow_into_m_zero (w r x0 x1 na nb bb : ℝ) (hw : 0 < w) (hr : 0 < r) (hx0 : 0 < x0) (hx1 : 0 < x1)
    (hna : 0 < na) (hnb : 0 < nb) (hbb : 0 < bb) :
    (-w) * na + r * w * na / (r + x0) + bb * (x0 * w * na / (r + x0) + x1 * w * nb / (r + x1)) = (-w) * (1 - bb) * x0 / (r + x0) * na + w * bb * x1 / (r + x1) * nb := by
  field_simp
  ring

/-- With stationary excited and singlet populations, pumping, radiative decay and return from the singlet add up to a net flow w·pa·na − w·pb·nb into the m=±1 ground sublevels. -/
theorem net_optical_flow_into_m_plus_minus_one (w r x0 x1 na nb bb : ℝ) (hw : 0 < w) (hr : 0 < r) (hx0 : 0 < x0) (hx1 : 0 < x1)
    (hna : 0 < na) (hnb : 0 < nb) (hbb : 0 < bb) :
    (-w) * nb + r * w * nb / (r + x1) + (1 - bb) * (x0 * w * na / (r + x0) + x1 * w * nb / (r + x1)) = w * (1 - bb) * x0 / (r + x0) * na - w * bb * x1 / (r + x1) * nb := by
  field_simp
  ring

/-- For ground populations na = (1+2y)/3 and nb = 2(1−y)/3, the rate of change of the polarisation, 3/2 times the net optical and relaxation flow into m=0, equals w·pb·(1−y) − w·pa·(1/2+y) − g·y. -/
theorem rate_equation_in_terms_of_polarisation (w g pa pb y : ℝ) (hw : 0 < w) (hg : 0 < g) (hpa : 0 < pa) (hpb : 0 < pb) (hy : 0 < y) :
    3 / 2 * ((-w) * pa * (1 + 2 * y) / 3 + w * pb * 2 * (1 - y) / 3 - g * (2 * (1 + 2 * y) / 3 - 2 * (1 - y) / 3) / 3) = w * pb * (1 - y) - w * pa * (1 / 2 + y) - g * y := by
  ring

/-- The settling rate under weak pumping, minus the derivative with respect to y of the polarisation's rate of change, equals w·(pa+pb) + g. -/
theorem polarisation_settling_rate (w g pa pb y : ℝ) (hw : 0 < w) (hg : 0 < g) (hpa : 0 < pa) (hpb : 0 < pb) (hy : 0 < y) :
    -deriv (fun y ↦ w * pb * (1 - y) - w * pa * (1 / 2 + y) - g * y) y = w * (pa + pb) + g := by
  have hder : HasDerivAt (fun y ↦ w * pb * (1 - y) - w * pa * (1 / 2 + y) - g * y) _ y :=
    ((((hasDerivAt_id' _).const_sub 1).const_mul (w * pb)).fun_sub (((hasDerivAt_id' _).const_add (1 / 2)).const_mul (w * pa))).fun_sub ((hasDerivAt_id' _).const_mul g)
  rw [hder.deriv]
  ring

/-- At y = (pb − pa/2)/(pa + pb + g/w), the optical drive w·pb·(1−y) − w·pa·(1/2+y) equals the relaxation loss g·y. -/
theorem pumping_balances_relaxation_at_steady_polarisation (w g pa pb : ℝ) (hw : 0 < w) (hg : 0 < g) (hpa : 0 < pa) (hpb : 0 < pb) :
    w * pb * (1 - (pb - pa / 2) / (pa + pb + g / w)) - w * pa * (1 / 2 + (pb - pa / 2) / (pa + pb + g / w)) = g * (pb - pa / 2) / (pa + pb + g / w) := by
  field_simp
  ring

/-- When the weights pa, pb, ea change to pa2, pb2, ea2, the steady polarisation y = (pb − pa/2)/(pa + pb + ea) shifts by (1−y)(pb2−pb) − (1/2+y)(pa2−pa) − y(ea2−ea), divided by the new total weight pa2 + pb2 + ea2. -/
theorem steady_polarisation_shift_from_weight_changes (pa pb ea pa2 pb2 ea2 : ℝ) (hpa : 0 < pa) (hpb : 0 < pb) (hea : 0 < ea) (hpa2 : 0 < pa2)
    (hpb2 : 0 < pb2) (hea2 : 0 < ea2) :
    (pb2 - pa2 / 2) / (pa2 + pb2 + ea2) - (pb - pa / 2) / (pa + pb + ea) = ((1 - (pb - pa / 2) / (pa + pb + ea)) * (pb2 - pb) - (1 / 2 + (pb - pa / 2) / (pa + pb + ea)) * (pa2 - pa) - (pb - pa / 2) / (pa + pb + ea) * (ea2 - ea)) / (pa2 + pb2 + ea2) := by
  field_simp
  ring

/-- Doubling the crossing rate x1 multiplies the m=±1 crossing yield q₁ = x1/(r+x1) by 2/(1+q₁). -/
theorem crossing_yield_factor_for_doubled_crossing_rate (r x1 : ℝ) (hr : 0 < r) (hx1 : 0 < x1) :
    2 * x1 / (r + 2 * x1) / (x1 / (r + x1)) = 2 / (1 + x1 / (r + x1)) := by
  field_simp
  ring

/-- Doubling the radiative rate r divides the m=±1 crossing yield q₁ = x1/(r+x1) by 2 − q₁. -/
theorem crossing_yield_divisor_for_doubled_radiative_rate (r x1 : ℝ) (hr : 0 < r) (hx1 : 0 < x1) :
    x1 / (r + x1) / (x1 / (2 * r + x1)) = 2 - x1 / (r + x1) := by
  field_simp
  ring

/-- When pa, pb change to pa2, pb2 at fixed ea, the steady polarisation shifts by (3/2)(pa·pb2 − pb·pa2) − (A − A′)·ea, divided by the product of the old and new total weights. Here A = pb − pa/2 and A′ = pb2 − pa2/2. -/
theorem steady_polarisation_shift_at_fixed_relaxation_weight (pa pb ea pa2 pb2 : ℝ) (hpa : 0 < pa) (hpb : 0 < pb) (hea : 0 < ea) (hpa2 : 0 < pa2)
    (hpb2 : 0 < pb2) :
    (pb2 - pa2 / 2) / (pa2 + pb2 + ea) - (pb - pa / 2) / (pa + pb + ea) = (3 / 2 * (pa * pb2 - pb * pa2) - (pb - pa / 2 - (pb2 - pa2 / 2)) * ea) / ((pa + pb + ea) * (pa2 + pb2 + ea)) := by
  field_simp
  ring

end OpticalSpinPolarisationOfATriplet
